import Mathlib

/-!
# Central charges, conformal weights and running coupling of an SU(2k) spin-orbital chain

A chain with one spin-1/2 fermion per site and k orbitals is described by right and left movers of Nf = 2k flavours and velocity v. Their currents split into U(1) charge, SU(2)ₖ spin and SU(k)₂ orbital sectors. The Sugawara values are taken as premises: cs and co are the spin and orbital central charges, and hs and ho are the spin and orbital shares of one fermion's chiral conformal weight. The charge sector has central charge 1 and weight share 1/(4k). Gapping it leaves SU(2k)₁, whose correlations at twice the Fermi wave number decay with exponent η = 4(hs + ho).

An added marginal term −2πħvλ ∫dx Σₐ Jᵃ_R Jᵃ_L couples the right- and left-moving SU(Nf) currents. Here la is the bare value of λ at the lattice spacing a, and l = ln(x/a) is the logarithmic scale at distance x.
-/

open Real

namespace CentralChargesConformalWeightsAndRunning

/-- For k > 0, the central charges 1, cs = 3k/(k + 2) and co = 2(k² − 1)/(k + 2) of the charge, spin and orbital sectors add up to 2k, the value for 2k free fermions. -/
theorem sector_central_charges_sum_to_free_fermion_value (k co cs : ℝ) (hk : 0 < k) (eco : co = 2 * (k ^ 2 - 1) / (k + 2))
    (ecs : cs = 3 * k / (k + 2)) :
    1 + cs + co = 2 * k := by
  subst ecs eco
  field_simp
  ring

/-- For k > 0, the charge, spin and orbital weights 1/(4k), hs = 3/(4(k + 2)) and ho = (k² − 1)/(2k(k + 2)) add up to 1/2, the conformal weight of a free fermion. -/
theorem sector_weights_sum_to_one_half (k ho hs : ℝ) (hk : 0 < k) (eho : ho = (k ^ 2 - 1) / (2 * k * (k + 2)))
    (ehs : hs = 3 / (4 * (k + 2))) :
    1 / (4 * k) + hs + ho = 1 / 2 := by
  subst ehs eho
  field_simp
  ring

/-- For k > 0, the spin and orbital central charges add up to ((2k)² − 1)/(1 + 2k), the Sugawara central charge of SU(2k) at level 1. -/
theorem spin_plus_orbital_central_charge_eq_su2k_level_one (k co cs : ℝ) (hk : 0 < k) (eco : co = 2 * (k ^ 2 - 1) / (k + 2))
    (ecs : cs = 3 * k / (k + 2)) :
    cs + co = ((2 * k) ^ 2 - 1) / (1 + 2 * k) := by
  subst ecs eco
  field_simp
  ring

/-- For k > 0, the spin and orbital weights add up to the fundamental Casimir ((2k)² − 1)/(4k) divided by 1 + 2k, which is the weight of the fundamental representation of SU(2k) at level 1. -/
theorem spin_plus_orbital_weight_eq_su2k_fundamental_weight (k ho hs : ℝ) (hk : 0 < k) (eho : ho = (k ^ 2 - 1) / (2 * k * (k + 2)))
    (ehs : hs = 3 / (4 * (k + 2))) :
    hs + ho = ((2 * k) ^ 2 - 1) / (4 * k) / (1 + 2 * k) := by
  subst ehs eho
  field_simp
  ring

/-- For k > 0, four times the sum of the spin and orbital weights, the exponent η of the charge-gapped chain, equals 2 − 1/k. -/
theorem correlation_exponent_eq_two_sub_inv_k (k ho hs : ℝ) (hk : 0 < k) (eho : ho = (k ^ 2 - 1) / (2 * k * (k + 2)))
    (ehs : hs = 3 / (4 * (k + 2))) :
    4 * (hs + ho) = 2 - 1 / k := by
  subst ehs eho
  field_simp
  ring

/-- For positive Nf, la and l, the running coupling λ(l) = la/(1 + Nf·la·l/2) satisfies the one-loop flow equation dλ/dl = −(Nf/2)λ². -/
theorem running_coupling_solves_one_loop_flow (Nf la l : ℝ) (hNf : 0 < Nf) (hla : 0 < la) (hl : 0 < l) :
    deriv (fun l ↦ la / (1 + Nf * la * l / 2)) l = (-Nf) / 2 * (la / (1 + Nf * la * l / 2)) ^ 2 := by
  have hder : HasDerivAt (fun l ↦ la / (1 + Nf * la * l / 2)) _ l :=
    (hasDerivAt_const _ la).fun_div ((((hasDerivAt_id' _).const_mul (Nf * la)).div_const 2).const_add 1) (by positivity)
  rw [hder.deriv]
  field_simp
  ring

end CentralChargesConformalWeightsAndRunning
